import Mathlib

/-!
# Density response of a Druyvesteyn plasma in a relaxation model

A weak potential φ₁ cos kz perturbs a uniform plasma with Druyvesteyn electron distribution f₀ = A exp(−u²), adding f₁ cos kz. Here u is kinetic energy divided by the energy scale W. Electrons of speed v and constant mean free path λ (kλ small) diffuse at fixed total energy with coefficient λv/3. Collisions exchanging an energy fraction κ relax the distribution at rate κv/λ towards (1 + C cos kz)f₀. Electron conservation fixes C = eφ₁/T_c, with e the elementary charge and T_c = W/√π.

In the theorems, Kk is K = 3κ/(kλ)², the ratio of relaxation to diffusion rates; fz is f₀/A; fone is f₁/(Aeφ₁/W); tb is T_c; and ta is the unperturbed screening temperature T_s0, whose inverse is half the mean inverse kinetic energy. Temperatures are in energy units. The model's relative density amplitude is eφ₁/T_K, with 1/T_K = (1/ta + Kk/tb)/(1 + Kk).
-/

open Real

namespace DensityResponseOfADruyvesteynPlasma

/-- For the Druyvesteyn distribution fz = exp(−u²), with fz′ its derivative in u, the perturbation fone = (−fz′ + K√π fz)/(1 + K) satisfies the steady balance of diffusion and relaxation, fone + fz′ = −K(fone − √π fz). -/
theorem perturbation_satisfies_diffusion_relaxation_balance (u Kk fz fone : ℝ) (hu : 0 < u) (hKk : 0 < Kk) (efz : fz = exp (-u ^ 2))
    (efone : fone = ((-deriv (fun u ↦ exp (-u ^ 2)) u) + Kk * √π * fz) / (1 + Kk)) :
    fone + deriv (fun u ↦ exp (-u ^ 2)) u = (-Kk) * (fone - √π * fz) := by
  subst efone efz
  have hder : HasDerivAt (fun u ↦ exp (-u ^ 2)) _ u :=
    ((hasDerivAt_id' _).fun_pow 2).fun_neg.exp
  rw [hder.deriv]
  field_simp
  ring

/-- The derivative of the inverse response temperature 1/T_K = (1/T_s0 + K/T_c)/(1 + K) with respect to K, at K = 0, equals 1/T_c − 1/T_s0. -/
theorem inverse_response_temperature_slope_at_zero_relaxation (ta tb : ℝ) (hta : 0 < ta) (htb : 0 < tb) :
    deriv (fun Kk ↦ (1 / ta + Kk / tb) / (1 + Kk)) 0 = 1 / tb - 1 / ta := by
  have hder : HasDerivAt (fun Kk ↦ (1 / ta + Kk / tb) / (1 + Kk)) _ 0 :=
    (((hasDerivAt_id' _).div_const tb).const_add (1 / ta)).fun_div ((hasDerivAt_id' _).const_add 1) (by positivity)
  rw [hder.deriv]
  ring

end DensityResponseOfADruyvesteynPlasma
